import Mathlib

/-!
# Variational energy of a donor electron in an anisotropic valley

A donor electron in one conduction-band valley of a semiconductor is described by effective-mass theory, with an axially symmetric mass and a Coulomb attraction to the donor. The trial envelope for a 1s or 2p level decays as exp(−s), where s² = (x₁² + x₂²)/a² + x₃²/b² and x₃ runs along the valley axis. The ratio b/a is held fixed. With lengths in effective Bohr radii and energies in effective Rydbergs, both defined with the transverse mass, the mean energy is tt·y² − 2·aa·y/nn. Here y = 1/a is the inverse transverse decay length, tt is the mean kinetic energy multiplied by a², and nn is the principal quantum number (1 for 1s, 2 for 2p). The factor aa is the angular average of a·s/r, with r the distance from the donor, weighted by the envelope's angular density in the scaled coordinates x₁/a, x₂/a, x₃/b.
-/

open Real

namespace VariationalEnergyOfADonorElectron

/-- The derivative of the mean energy with respect to the inverse transverse decay length y is zero at y = aa/(nn·tt). -/
theorem trial_energy_stationary_in_inverse_length (tt aa nn : ℝ) (htt : 0 < tt) (haa : 0 < aa) (hnn : 0 < nn) :
    deriv (fun y ↦ tt * y ^ 2 - 2 * aa * y / nn) (aa / (nn * tt)) = 0 := by
  have hder : HasDerivAt (fun y ↦ tt * y ^ 2 - 2 * aa * y / nn) _ (aa / (nn * tt)) :=
    (((hasDerivAt_id' _).fun_pow 2).const_mul tt).fun_sub (((hasDerivAt_id' _).const_mul (2 * aa)).div_const nn)
  rw [hder.deriv]
  grind

/-- At the inverse transverse decay length aa/(nn·tt), the mean energy equals −aa²/(nn²·tt). -/
theorem trial_energy_at_stationary_inverse_length (tt aa nn : ℝ) (htt : 0 < tt) (haa : 0 < aa) (hnn : 0 < nn) :
    tt * (aa / (nn * tt)) ^ 2 - 2 * aa * (aa / (nn * tt)) / nn = (-aa ^ 2) / (nn ^ 2 * tt) := by
  field_simp
  ring

end VariationalEnergyOfADonorElectron
